import Mathlib

/-!
# Charge transfer across a polar film in a two-level model

A polar LaInO₃ film of Nn unit cells (lattice constant aa, thickness tt, permittivity ep) lies on BaSnO₃. Its planes are uniformly charged sheets, aa/2 apart, alternately LaO (+ee per in-plane cell) and InO₂ (−ee); ee is the elementary charge. No field exists outside. At zero temperature, x electrons per in-plane cell move from a dispersionless surface donor level to a dispersionless interface acceptor level, each costing the band offset DD.

Fa and Fb are the field components toward the surface just below and just above each LaO plane. Fm is the continuum field for bound interface charge density ee/(2·aa²). The energy scale is uu = ee²/(ep·aa). Above the threshold Nc = 2·DD/uu, xs is the equilibrium x. For a one-cell film, M1 sums charge product times separation (units ee², aa/2) over ordered pairs of planes.
-/

open Real

namespace ChargeTransferAcrossAPolarFilm

/-- With each of the fields Fa and Fb acting in Nn gaps of width aa/2, the electrostatic energy of an electron rises from the interface to the surface by Nn·uu·(1/2 − x). -/
theorem electron_energy_rise_across_film (x Nn aa ee ep Fa Fb : ℝ) (hx : 0 < x) (hNn : 0 < Nn) (haa : 0 < aa) (hee : 0 < ee)
    (hep : 0 < ep) (eFa : Fa = (-ee) * x / (ep * aa ^ 2))
    (eFb : Fb = ee * (1 - x) / (ep * aa ^ 2)) :
    ee * Nn * (aa / 2) * (Fa + Fb) = Nn * (ee ^ 2 / (ep * aa)) * (1 / 2 - x) := by
  subst eFb eFa
  field_simp
  ring

/-- The field energy per in-plane cell, Nn·ep·aa³·(Fa² + Fb²)/4, equals (Nn·uu/4)·[x² + (1 − x)²]. -/
theorem field_energy_per_cell (x Nn aa ee ep Fa Fb : ℝ) (hx : 0 < x) (hNn : 0 < Nn) (haa : 0 < aa) (hee : 0 < ee)
    (hep : 0 < ep) (eFa : Fa = (-ee) * x / (ep * aa ^ 2))
    (eFb : Fb = ee * (1 - x) / (ep * aa ^ 2)) :
    Nn * ep * aa ^ 3 / 4 * (Fa ^ 2 + Fb ^ 2) = Nn * (ee ^ 2 / (ep * aa)) / 4 * (x ^ 2 + (1 - x) ^ 2) := by
  subst eFb eFa
  field_simp

/-- For three equally spaced planes with charges −x, 1 and x − 1, the pair sum M1 satisfies −M1/8 = [x² + (1 − x)²]/4. This is the field energy per in-plane cell of the one-cell film in units of uu. -/
theorem three_plane_pair_sum_gives_field_energy (x M1 : ℝ) (hx : 0 < x) (eM1 : M1 = 2 * ((-x) * 1 + 1 * (x - 1) + 2 * (-x) * (x - 1))) :
    (-M1) / 8 = (x ^ 2 + (1 - x) ^ 2) / 4 := by
  subst eM1
  ring

/-- For the total energy per in-plane cell E(x) = DD·x + (Nn·uu/2)·[(x − 1/2)² + 1/4] and xs = (1 − Nc/Nn)/2, the difference E(xs) − E(0) equals −(Nn·uu/8)·(1 − Nc/Nn)². -/
theorem energy_change_on_charge_transfer (Nn uu DD xs : ℝ) (hNn : 0 < Nn) (huu : 0 < uu) (hDD : 0 < DD)
    (exs : xs = (1 - 2 * DD / (uu * Nn)) / 2) :
    DD * xs + Nn * uu / 2 * ((xs - 1 / 2) ^ 2 + 1 / 4) - (DD * 0 + Nn * uu / 2 * ((0 - 1 / 2) ^ 2 + 1 / 4)) = (-Nn) * uu / 8 * (1 - 2 * DD / (uu * Nn)) ^ 2 := by
  subst exs
  field_simp
  ring

/-- With Nn = tt/aa, the two-level expression (1 − Nc/Nn)/(2·aa²) for the transferred electrons per unit area equals the continuum expression (1 − tc/tt)/(2·aa²), where tc = 2·aa²·ep·DD/ee² is the critical thickness. -/
theorem two_level_density_equals_continuum_density (DD aa ee ep tt : ℝ) (hDD : 0 < DD) (haa : 0 < aa) (hee : 0 < ee) (hep : 0 < ep)
    (htt : 0 < tt) :
    (1 - 2 * DD / (ee ^ 2 / (ep * aa) * (tt / aa))) / 2 / aa ^ 2 = (1 - 2 * aa ^ 2 * ep * DD / (ee ^ 2 * tt)) / (2 * aa ^ 2) := by
  field_simp

/-- The field just below each LaO plane equals the continuum field minus ee/(2·ep·aa²). -/
theorem field_below_lao_plane_from_continuum_field (x aa ee ep Fa Fm : ℝ) (hx : 0 < x) (haa : 0 < aa) (hee : 0 < ee) (hep : 0 < ep)
    (eFa : Fa = (-ee) * x / (ep * aa ^ 2))
    (eFm : Fm = ee / ep * (1 / (2 * aa ^ 2) - x / aa ^ 2)) :
    Fa = Fm - ee / (2 * ep * aa ^ 2) := by
  subst eFm eFa
  ring

/-- The field just above each LaO plane equals the continuum field plus ee/(2·ep·aa²). -/
theorem field_above_lao_plane_from_continuum_field (x aa ee ep Fb Fm : ℝ) (hx : 0 < x) (haa : 0 < aa) (hee : 0 < ee) (hep : 0 < ep)
    (eFb : Fb = ee * (1 - x) / (ep * aa ^ 2))
    (eFm : Fm = ee / ep * (1 / (2 * aa ^ 2) - x / aa ^ 2)) :
    Fb = Fm + ee / (2 * ep * aa ^ 2) := by
  subst eFm eFb
  ring

/-- Per in-plane cell, the field energy of the charged planes exceeds that of the uniform continuum field by Nn·ee²/(8·ep·aa), which is independent of x. -/
theorem field_energy_exceeds_continuum_by_constant (x Nn aa ee ep Fa Fb Fm : ℝ) (hx : 0 < x) (hNn : 0 < Nn) (haa : 0 < aa) (hee : 0 < ee)
    (hep : 0 < ep) (eFa : Fa = (-ee) * x / (ep * aa ^ 2))
    (eFb : Fb = ee * (1 - x) / (ep * aa ^ 2))
    (eFm : Fm = ee / ep * (1 / (2 * aa ^ 2) - x / aa ^ 2)) :
    Nn * ep * aa ^ 3 / 4 * (Fa ^ 2 + Fb ^ 2) - ep * Fm ^ 2 * aa ^ 2 * Nn * aa / 2 = Nn * ee ^ 2 / (8 * ep * aa) := by
  subst eFm eFb eFa
  field_simp
  ring

/-- At twice the threshold thickness, Nn = 4·DD/uu, the transfer (1 − Nc/Nn)/2 equals 1/4 electron per in-plane cell. -/
theorem quarter_electron_transferred_at_twice_threshold (uu DD : ℝ) (huu : 0 < uu) (hDD : 0 < DD) :
    (1 - 2 * DD / (uu * (4 * DD / uu))) / 2 = 1 / 4 := by
  field_simp
  ring

end ChargeTransferAcrossAPolarFilm
